import Mathlib

/-!
# Johnson magnetic noise near a metal film: the Green function profile at the two surfaces

A metal film of thickness tt fills −tt < u < 0, where u is the coordinate along its normal. It obeys the local Ohm's law, its surroundings are insulating, the permeability is μ₀ everywhere, and the fields are quasi-static. For a wave with in-plane wave number k, the magnetic noise above the film follows from a Green function G(u). Inside the film G″ = q²G, where q² = k² − 2i/δ² and δ is the skin depth. Decay below the film requires G′ = kG at u = −tt. Up to a constant factor, G inside the film is the profile q·cosh(q(u + tt)) + k·sinh(q(u + tt)). Derivatives are taken with respect to u. The theorems take k, q and tt to be real and positive, whereas the physical q is complex.
-/

open Real

namespace JohnsonMagneticNoiseNearAMetal

/-- For real positive k, q and tt, the profile q·cosh(q(u + tt)) + k·sinh(q(u + tt)) has the derivative k·q at the lower surface of the film, u = −tt. -/
theorem film_profile_deriv_at_lower_surface (k q tt : ℝ) (hk : 0 < k) (hq : 0 < q) (htt : 0 < tt) :
    deriv (fun u ↦ q * cosh (q * (u + tt)) + k * sinh (q * (u + tt))) (-tt) = k * q := by
  have hder : HasDerivAt (fun u ↦ q * cosh (q * (u + tt)) + k * sinh (q * (u + tt))) _ (-tt) :=
    ((((hasDerivAt_id' _).add_const tt).const_mul q).cosh.const_mul q).fun_add ((((hasDerivAt_id' _).add_const tt).const_mul q).sinh.const_mul k)
  rw [hder.deriv]
  norm_num

/-- For real positive k, q and tt, and with the profile nonzero at the upper surface u = 0, its logarithmic derivative there equals q(k + q·tanh(q·tt))/(q + k·tanh(q·tt)). -/
theorem film_profile_log_deriv_at_upper_surface (k q tt : ℝ) (hk : 0 < k) (hq : 0 < q) (htt : 0 < tt)
    (hne : q * cosh (q * (0 + tt)) + k * sinh (q * (0 + tt)) ≠ 0) :
    deriv (fun u ↦ q * cosh (q * (u + tt)) + k * sinh (q * (u + tt))) 0 / (q * cosh (q * (0 + tt)) + k * sinh (q * (0 + tt))) = q * (k + q * tanh (q * tt)) / (q + k * tanh (q * tt)) := by
  have hder : HasDerivAt (fun u ↦ q * cosh (q * (u + tt)) + k * sinh (q * (u + tt))) _ 0 :=
    ((((hasDerivAt_id' _).add_const tt).const_mul q).cosh.const_mul q).fun_add ((((hasDerivAt_id' _).add_const tt).const_mul q).sinh.const_mul k)
  rw [hder.deriv]
  simp only [Real.sinh_eq, Real.cosh_eq, Real.tanh_eq_sinh_div_cosh]
  field_simp
  ring

end JohnsonMagneticNoiseNearAMetal
